import Mathlib

/-!
# Electrostatic dispersion of particles with unequal charges

Charged particles suspended in a gas at rest drift apart by space-charge repulsion. All charges are positive and constant, and all particles share one mobility B (drift velocity per unit force). Each charge class starts uniformly distributed, and the conducting wall absorbs what reaches it. Diffusion, settling, coagulation and image forces are neglected.

Let n be the total number density, n₀ its initial value, ρ the charge density, and q̄ the initial mean charge. T = q̄²Bn₀t/ε₀ is the dimensionless time, and x = (q̄B/ε₀)∫ρ dt′, taken from 0 to t, is the dimensionless time integral of the charge density. d is the initial variance of the charge divided by q̄². The spread in charge is treated to first order in d.
-/

open Real

namespace ElectrostaticDispersionOfParticlesWithUnequal

/-- For equal charges, the relative number density n/n₀ = 1/(1 + T) has a derivative with respect to T equal to minus its own square. -/
theorem equal_charge_density_satisfies_decay_equation (T : ℝ) (hT : 0 < T) :
    deriv (fun T ↦ 1 / (1 + T)) T = -(1 / (1 + T)) ^ 2 := by
  have hder : HasDerivAt (fun T ↦ 1 / (1 + T)) _ T :=
    (hasDerivAt_const _ 1).fun_div ((hasDerivAt_id' _).const_add 1) (by positivity)
  rw [hder.deriv]
  field_simp
  ring

/-- The first-order relative number density n/n₀ = e⁻ˣ(1 + dx²/2) has the negative x-derivative e⁻ˣ(1 − dx + dx²/2), which is the scaled charge density ρ/(q̄n₀). -/
theorem charge_density_from_number_density_first_order (x d : ℝ) (hx : 0 < x) (hd : 0 < d) :
    -deriv (fun x ↦ exp (-x) * (1 + d * x ^ 2 / 2)) x = exp (-x) * (1 - d * x + d * x ^ 2 / 2) := by
  have hder : HasDerivAt (fun x ↦ exp (-x) * (1 + d * x ^ 2 / 2)) _ x :=
    (hasDerivAt_id' _).fun_neg.exp.fun_mul (((((hasDerivAt_id' _).fun_pow 2).const_mul d).div_const 2).const_add 1)
  rw [hder.deriv]
  ring

/-- The factor ln(1 + T) − T/(1 + T), which multiplies 2d in the first-order relative correction to the equal-charge density, has the derivative T/(1 + T)² with respect to T. -/
theorem deriv_charge_spread_correction (T : ℝ) (hT : 0 < T) :
    deriv (fun T ↦ log (1 + T) - T / (1 + T)) T = T / (1 + T) ^ 2 := by
  have hder : HasDerivAt (fun T ↦ log (1 + T) - T / (1 + T)) _ T :=
    (((hasDerivAt_id' _).const_add 1).log (by positivity)).fun_sub ((hasDerivAt_id' _).fun_div ((hasDerivAt_id' _).const_add 1) (by positivity))
  rw [hder.deriv]
  field_simp
  ring

end ElectrostaticDispersionOfParticlesWithUnequal
